import Mathlib

/-!
# Thermal lag of a wafer on a ramped susceptor

A wafer of uniform temperature is heated by gas conduction and gray-body radiation across a gap from a susceptor at temperature Tt = Tz + bb·tt (start temperature Tz, ramp rate bb, time tt). The wafer lags by th. The gap has width gg, gas conductivity kk and conductance Gg = kk/gg. The facing surfaces have emissivities e1, e2 and effective emissivity efull. Aa is σ·efull in the flux identity, but the Stefan–Boltzmann constant σ alone in the gap-exponent theorem. Hsym is the gas plus linearized radiative heat-transfer coefficient; fsym and ffull denote its radiative share. The time constant, tfull or tc, is the wafer's heat capacity per area Cc divided by that coefficient; time derivatives hold tc constant. With upper-face loss to surroundings at Tamb, Ll is the constant ratio of loss coefficient to Hsym, Twloss the wafer temperature and thloss its settled lag.
-/

open Real

namespace ThermalLagOfAWaferOn

/-- The conductive plus radiative flux into the wafer equals the linear flux Hsym·th times the factor 1 − fsym·(3x/2 − x² + x³/4), where x = th/Tt. -/
theorem heat_flux_in_terms_of_lag (Tt th Gg Aa Hsym fsym : ℝ) (hTt : 0 < Tt) (hth : 0 < th) (hGg : 0 < Gg) (hAa : 0 < Aa)
    (eHsym : Hsym = Gg + 4 * Aa * Tt ^ 3) (efsym : fsym = 4 * Aa * Tt ^ 3 / Hsym) :
    Gg * th + Aa * (Tt ^ 4 - (Tt - th) ^ 4) = Hsym * th * (1 - fsym * (3 * th / (2 * Tt) - th ^ 2 / Tt ^ 2 + th ^ 3 / (4 * Tt ^ 3))) := by
  subst efsym eHsym
  field_simp
  ring

/-- For a constant time constant tc, the lag θ = bb·tc·(1 − exp(−tt/tc)) satisfies the linearized energy balance tc·dθ/dtt + θ = bb·tc. -/
theorem exponential_lag_solves_linear_balance (bb tt tc : ℝ) (hbb : 0 < bb) (htt : 0 < tt) (htc : 0 < tc) :
    tc * deriv (fun tt ↦ bb * tc * (1 - exp ((-tt) / tc))) tt + bb * tc * (1 - exp ((-tt) / tc)) = bb * tc := by
  have hder : HasDerivAt (fun tt ↦ bb * tc * (1 - exp ((-tt) / tc))) _ tt :=
    (((hasDerivAt_id' _).fun_neg.div_const tc).exp.const_sub 1).const_mul (bb * tc)
  rw [hder.deriv]
  field_simp
  ring

/-- At fixed temperature, the logarithmic derivative of the time constant with respect to the gap width, (gg/tfull)·∂tfull/∂gg, equals one minus the radiative share ffull. -/
theorem gap_exponent_of_time_constant (Tt Cc Aa gg kk e1 e2 efull ffull tfull : ℝ) (hTt : 0 < Tt) (hCc : 0 < Cc) (hAa : 0 < Aa)
    (hgg : 0 < gg) (hkk : 0 < kk) (he1 : 0 < e1) (he2 : 0 < e2)
    (hne : 1 / e1 + 1 / e2 - 1 ≠ 0) (hne1 : kk / gg + 4 * Aa * efull * Tt ^ 3 ≠ 0)
    (hne2 : tfull ≠ 0) (hne3 : kk / gg + 4 * Aa * (1 / (1 / e1 + 1 / e2 - 1)) * Tt ^ 3 ≠ 0)
    (eefull : efull = 1 / (1 / e1 + 1 / e2 - 1))
    (effull : ffull = 4 * Aa * efull * Tt ^ 3 / (kk / gg + 4 * Aa * efull * Tt ^ 3))
    (etfull : tfull = Cc / (kk / gg + 4 * Aa * efull * Tt ^ 3)) :
    gg * deriv (fun gg ↦ Cc / (kk / gg + 4 * Aa * (1 / (1 / e1 + 1 / e2 - 1)) * Tt ^ 3)) gg / tfull = 1 - ffull := by
  subst etfull effull eefull
  have hder : HasDerivAt (fun gg ↦ Cc / (kk / gg + 4 * Aa * (1 / (1 / e1 + 1 / e2 - 1)) * Tt ^ 3)) _ gg :=
    (hasDerivAt_const _ Cc).fun_div (((hasDerivAt_const _ kk).fun_div (hasDerivAt_id' _) (by positivity)).add_const (4 * Aa * (1 / (1 / e1 + 1 / e2 - 1)) * Tt ^ 3)) hne3
  rw [hder.deriv]
  grind

/-- With loss through the upper face, take the lag thloss as the offset Ll/(1 + Ll)·(Tz + bb·tt − Tamb) plus the ramp lag bb·tc/(1 + Ll)². The corresponding wafer temperature satisfies the energy balance tc·dTwloss/dtt = thloss − Ll·(Twloss − Tamb). -/
theorem offset_plus_ramp_lag_solves_balance_with_loss (bb tt tc Ll Tamb Tz thloss Twloss : ℝ) (hbb : 0 < bb) (htt : 0 < tt) (htc : 0 < tc)
    (hLl : 0 < Ll) (hTamb : 0 < Tamb) (hTz : 0 < Tz)
    (ethloss : thloss = Ll / (1 + Ll) * (Tz + bb * tt - Tamb) + bb * tc / (1 + Ll) ^ 2)
    (eTwloss : Twloss = Tz + bb * tt - thloss) :
    tc * deriv (fun tt ↦ Tz + bb * tt - (Ll / (1 + Ll) * (Tz + bb * tt - Tamb) + bb * tc / (1 + Ll) ^ 2)) tt = thloss - Ll * (Twloss - Tamb) := by
  subst eTwloss ethloss
  have hder : HasDerivAt (fun tt ↦ Tz + bb * tt - (Ll / (1 + Ll) * (Tz + bb * tt - Tamb) + bb * tc / (1 + Ll) ^ 2)) _ tt :=
    (((hasDerivAt_id' _).const_mul bb).const_add Tz).fun_sub ((((((hasDerivAt_id' _).const_mul bb).const_add Tz).sub_const Tamb).const_mul (Ll / (1 + Ll))).add_const (bb * tc / (1 + Ll) ^ 2))
  rw [hder.deriv]
  field_simp
  ring

/-- When the lag is this sum of offset and ramp lag, the wafer temperature rises at the rate bb/(1 + Ll). -/
theorem wafer_heating_rate_with_loss (bb tt tc Ll Tamb Tz : ℝ) (hbb : 0 < bb) (htt : 0 < tt) (htc : 0 < tc) (hLl : 0 < Ll)
    (hTamb : 0 < Tamb) (hTz : 0 < Tz) :
    deriv (fun tt ↦ Tz + bb * tt - (Ll / (1 + Ll) * (Tz + bb * tt - Tamb) + bb * tc / (1 + Ll) ^ 2)) tt = bb / (1 + Ll) := by
  have hder : HasDerivAt (fun tt ↦ Tz + bb * tt - (Ll / (1 + Ll) * (Tz + bb * tt - Tamb) + bb * tc / (1 + Ll) ^ 2)) _ tt :=
    (((hasDerivAt_id' _).const_mul bb).const_add Tz).fun_sub ((((((hasDerivAt_id' _).const_mul bb).const_add Tz).sub_const Tamb).const_mul (Ll / (1 + Ll))).add_const (bb * tc / (1 + Ll) ^ 2))
  rw [hder.deriv]
  field_simp
  ring

end ThermalLagOfAWaferOn
